import Mathlib

/-!
# Purity loss and pointer states of a trapped ion under white force noise

A trapped ion's axial mode is a frictionless harmonic oscillator of mass ms and angular frequency w, driven by zero-mean Gaussian white force noise with ⟨F(t)F(t′)⟩ = 2·Ds·δ(t−t′); hb is ħ. The heating rate is γ = Ds/(hb·ms·w), and the ground-state position variance is σ₀² = hb/(2·ms·w). To first order in Ds, a pure state loses purity Tr ρ² at the period-averaged rate Γ = (2·Ds/hb²)·(Var x + Var p/(ms·w)²).

The initial state is a pure Gaussian with position standard deviation sg, position variance vx = sg² and momentum variance hb²/(4·vx). After time tt its purity is (det V)^(−1/2), where V is the covariance matrix of x/σ₀ and p/(ms·w·σ₀). With oscillating terms dropped, the purity is Psym = 1/√((1 + As·sg²)(1 + Bs/sg²)), where As = 4·Ds·tt/hb² and Bs = Ds·tt/(ms·w)². The factor lam is a common miscalibration of the widths.
-/

open Real

namespace PurityLossAndPointerStatesOf

/-- The noise strength Ds times the ground-state position variance σ₀², divided by ħ², equals half the heating rate γ. -/
theorem noise_times_ground_variance_eq_half_heating_rate (hb ms w Ds : ℝ) (hhb : 0 < hb) (hms : 0 < ms) (hw : 0 < w) (hDs : 0 < Ds) :
    Ds * (hb / (2 * ms * w)) / hb ^ 2 = Ds / (hb * ms * w) / 2 := by
  field_simp

/-- For a minimum-uncertainty state, the sum Var x + Var p/(ms·w)² in the mean purity loss rate has zero derivative with respect to the position variance vx at vx = σ₀². -/
theorem variance_sum_stationary_at_ground_variance (hb ms w : ℝ) (hhb : 0 < hb) (hms : 0 < ms) (hw : 0 < w) :
    deriv (fun vx ↦ vx + hb ^ 2 / (4 * vx * (ms * w) ^ 2)) (hb / (2 * ms * w)) + 1 = 1 := by
  have hder : HasDerivAt (fun vx ↦ vx + hb ^ 2 / (4 * vx * (ms * w) ^ 2)) _ (hb / (2 * ms * w)) :=
    (hasDerivAt_id' _).fun_add ((hasDerivAt_const _ (hb ^ 2)).fun_div (((hasDerivAt_id' _).const_mul 4).mul_const ((ms * w) ^ 2)) (by positivity))
  rw [hder.deriv]
  field_simp
  ring

/-- With the coherent-state variances Var x = σ₀² and Var p = ħ²/(4σ₀²), the expression for the mean purity loss rate Γ equals 2γ. -/
theorem coherent_state_loss_rate_eq_twice_heating_rate (hb ms w Ds : ℝ) (hhb : 0 < hb) (hms : 0 < ms) (hw : 0 < w) (hDs : 0 < Ds) :
    2 * Ds / hb ^ 2 * (hb / (2 * ms * w) + hb ^ 2 / (4 * (hb / (2 * ms * w)) * (ms * w) ^ 2)) = 2 * Ds / (hb * ms * w) := by
  field_simp
  ring

/-- The rate 2·Ds at which the noise adds momentum variance, divided by the squared momentum scale (ms·w·σ₀)², equals 4γ. -/
theorem scaled_momentum_diffusion_eq_four_times_heating_rate (hb ms w Ds : ℝ) (hhb : 0 < hb) (hms : 0 < ms) (hw : 0 < w) (hDs : 0 < Ds) :
    2 * Ds / ((ms * w) ^ 2 * hb / (2 * ms * w)) = 4 * Ds / (hb * ms * w) := by
  field_simp
  ring

/-- With u = sg²/σ₀², the non-oscillating part of det V, namely 1 + 2γ·tt·(u + 1/u) + 4γ²·tt², factorises as (1 + As·sg²)(1 + Bs/sg²), with As = 4·Ds·tt/ħ² and Bs = Ds·tt/(ms·w)². -/
theorem nonoscillating_covariance_determinant_factorises (hb ms w Ds tt sg : ℝ) (hhb : 0 < hb) (hms : 0 < ms) (hw : 0 < w) (hDs : 0 < Ds)
    (htt : 0 < tt) (hsg : 0 < sg) :
    1 + 2 * (Ds / (hb * ms * w)) * tt * (sg ^ 2 * 2 * ms * w / hb + 1 / (sg ^ 2 * 2 * ms * w / hb)) + 4 * (Ds / (hb * ms * w)) ^ 2 * tt ^ 2 = (1 + 4 * Ds * tt / hb ^ 2 * sg ^ 2) * (1 + Ds * tt / (ms * w * sg) ^ 2) := by
  field_simp
  ring

/-- The purity formula gives the same value Psym when the width sg is multiplied by a positive factor lam while As is replaced by As/lam² and Bs by lam²·Bs. -/
theorem purity_invariant_under_width_rescaling (As Bs sg lam Psym : ℝ) (hAs : 0 < As) (hBs : 0 < Bs) (hsg : 0 < sg) (hlam : 0 < lam)
    (ePsym : Psym = 1 / √((1 + As * sg ^ 2) * (1 + Bs / sg ^ 2))) :
    1 / √((1 + As / lam ^ 2 * (lam * sg) ^ 2) * (1 + lam ^ 2 * Bs / (lam * sg) ^ 2)) = Psym := by
  subst ePsym
  field_simp

end PurityLossAndPointerStatesOf
